import Mathlib

/-!
# Majority vote of memory cells on a shared bitline

Memory cells share charge on a bitline precharged to half the supply voltage v, and a sense amplifier reads the majority of their bits. Capacitances do not depend on voltage, and no charge leaks.

In the first theorem, cells of capacitance c1 and c2 store a 1 (cell node at v) and a cell of capacitance c3 stores a 0 (node at 0). The bitline capacitance is cb, the far plates of the cells stay at vp, and dV is the final bitline voltage minus v/2.

In the second, five cells vote +1 or −1, three against two, and w is the amplifier's input offset voltage divided by v/2. The cell capacitances vary independently with equal standard deviation σ. At fixed w, the sum of (vote + w)² over the cells is the variance of total capacitance times (bitline deviation + offset), in units of (σv/2)².
-/

open Real

namespace MajorityVoteOfMemoryCellsOn

/-- If dV is half the supply voltage times the capacitance storing 1 minus that storing 0, divided by the total capacitance, then the charge after sharing equals the charge before. -/
theorem bitline_deviation_satisfies_charge_balance (c1 c2 c3 cb v vp dV : ℝ) (hc1 : 0 < c1) (hc2 : 0 < c2) (hc3 : 0 < c3) (hcb : 0 < cb)
    (hv : 0 < v) (hvp : 0 < vp) (edV : dV = v / 2 * (c1 + c2 - c3) / (cb + c1 + c2 + c3)) :
    cb * (v / 2 + dV) + (c1 + c2 + c3) * (v / 2 + dV - vp) = cb * v / 2 + c1 * (v - vp) + c2 * (v - vp) - c3 * vp := by
  subst edV
  field_simp
  ring

/-- For three votes of +1 and two of −1, the sum of (vote + w)² over the five cells is 5 + 2w + 5w². -/
theorem mismatch_variance_sum_three_against_two (w : ℝ) :
    3 * (1 + w) ^ 2 + 2 * ((-1) + w) ^ 2 = 5 + 2 * w + 5 * w ^ 2 := by
  ring

end MajorityVoteOfMemoryCellsOn
